import Mathlib

/-!
# Ratio of spin multiplets to determinants in the Weyl–Paldus count

N electrons occupy n orthonormal spatial orbitals, the same for both spins, with every occupation allowed by the Pauli principle admitted. For total spin S, p = N/2 + S and q = N/2 − S are the numbers of α and β electrons at projection M = S, so p − q + 1 = 2S + 1. There are W(S) = C(n,p)·C(n,q) determinants with this projection, where C is the binomial coefficient, and D = W(S) − W(S+1) multiplets of spin S. Their ratio is R = D/W(S) = 1 − (n − p)q/((p + 1)(n − q + 1)).

For half-filled singlets (N = n, S = 0), x denotes the number of orbitals n. Then R = (x + 1)/(x/2 + 1)² = 4(x + 1)/(x + 2)², with large-x form 4/x. These expressions are taken as given, and the variables are treated as positive reals.
-/

open Real

namespace RatioOfSpinMultipletsToDeterminants

/-- The numerator of the multiplet-to-determinant ratio R over the common denominator (p + 1)(n − q + 1), namely (p + 1)(n − q + 1) − (n − p)q, equals (p − q + 1)(n + 1), that is, (2S + 1)(n + 1). -/
theorem multiplet_ratio_numerator_factorizes (n p q : ℝ) (hn : 0 < n) (hp : 0 < p) (hq : 0 < q) :
    (p + 1) * (n - q + 1) - (n - p) * q = (p - q + 1) * (n + 1) := by
  ring

/-- For half-filled singlets in x orbitals, the ratio R = (x + 1)/(x/2 + 1)² equals 4/(x + 3 + 1/(x + 1)). -/
theorem half_filled_singlet_ratio_as_continued_fraction (x : ℝ) (hx : 0 < x) :
    (x + 1) / (x / 2 + 1) ^ 2 = 4 / (x + 3 + 1 / (x + 1)) := by
  field_simp
  ring

/-- For half-filled singlets in x orbitals, the limiting form 4/x exceeds the ratio R = 4(x + 1)/(x + 2)² by the relative amount (4/x)/R − 1 = (3x + 4)/(x(x + 1)). -/
theorem relative_excess_of_limiting_form_over_singlet_ratio (x : ℝ) (hx : 0 < x) :
    4 / x / (4 * (x + 1) / (x + 2) ^ 2) - 1 = (3 * x + 4) / (x * (x + 1)) := by
  field_simp
  ring

end RatioOfSpinMultipletsToDeterminants
